import Mathlib

/-!
# Phonon reflection where an atomic chain meets coarser finite elements

A harmonic chain of atomic planes with spacing a joins a row of finite elements of length h ≥ a. Both are semi-infinite and undamped, with lumped masses and the same density and long-wave sound speed cs. On a uniform chain of spacing sp, a wave with wave number qq has angular frequency ω = (2·cs/sp)·sin(qq·sp/2).

A wave of angular frequency ω arrives from the atomic side. Here x = ω·h/(2·cs) is its frequency divided by the element cutoff 2·cs/h, and eta = h/a, so x/eta = ω·a/(2·cs). Below the cutoff (x < 1), gas = √(1 − (x/eta)²) and gx = √(1 − x²) are the group velocities in the atomic chain and in the elements, divided by cs. The reflected and transmitted fractions of the incident power are then ((gas − gx)/(gas + gx))² and 4·gas·gx/(gas + gx)²; these expressions and the dispersion relation are taken as given.
-/

open Real

namespace PhononReflectionWhereAnAtomicChain

/-- For positive qq, sp and cs, the group velocity, the derivative of ω = (2·cs/sp)·sin(qq·sp/2) with respect to the wave number qq, equals cs·cos(qq·sp/2). -/
theorem group_velocity_of_uniform_chain (qq sp cs : ℝ) (hqq : 0 < qq) (hsp : 0 < sp) (hcs : 0 < cs) :
    deriv (fun qq ↦ 2 * cs / sp * sin (qq * sp / 2)) qq = cs * cos (qq * sp / 2) := by
  have hder : HasDerivAt (fun qq ↦ 2 * cs / sp * sin (qq * sp / 2)) _ qq :=
    (((hasDerivAt_id' _).mul_const sp).div_const 2).sin.const_mul (2 * cs / sp)
  rw [hder.deriv]
  field_simp

/-- For positive x and eta with gas + gx ≠ 0, the expressions ((gas − gx)/(gas + gx))² and 4·gas·gx/(gas + gx)², which below the cutoff are the reflected and transmitted power fractions, add up to 1. -/
theorem reflected_and_transmitted_fractions_sum_to_one (x eta gas gx : ℝ) (hx : 0 < x) (heta : 0 < eta) (hne : gas + gx ≠ 0)
    (hne1 : (gas + gx) ^ 2 ≠ 0) (egas : gas = √(1 - (x / eta) ^ 2)) (egx : gx = √(1 - x ^ 2)) :
    ((gas - gx) / (gas + gx)) ^ 2 + 4 * gas * gx / (gas + gx) ^ 2 = 1 := by
  subst egx egas
  grind

end PhononReflectionWhereAnAtomicChain
